import Mathlib

/-!
# Fixed point of the cycle map in etching by logarithmic oxidation

A flat metal is etched in cycles. During an oxidation of duration t, the oxide thickness x grows as dx/ds = k·exp(−x/L), with s the elapsed time and k, L positive constants. A removal step then takes off an oxide thickness r > 0, or the whole film if that is thinner. With y the residual oxide thickness and u = exp(y/L), a cycle that removes the full r maps u to exp(−Ps)·(u + As). Here As = kt/L is the dimensionless oxidation time and Ps = r/L the dimensionless removal thickness. The theorems concern this full-removal map and the value u_w = As/(exp(Ps) − 1), which corresponds to a non-negative residual y_w = L·ln(u_w) only if u_w ≥ 1. The variable z = (y − y_w)/L is the deviation of the residual from y_w in units of L, so u = u_w·exp(z).
-/

open Real

namespace FixedPointOfTheCycleMap

/-- The value u_w = As/(exp(Ps) − 1) is a fixed point of the full-removal map u ↦ exp(−Ps)·(u + As). -/
theorem full_removal_map_fixed_point (As Ps : ℝ) (hAs : 0 < As) (hPs : 0 < Ps) (hne : exp Ps - 1 ≠ 0) :
    exp (-Ps) * (As / (exp Ps - 1) + As) = As / (exp Ps - 1) := by
  simp only [Real.exp_add, Real.exp_sub, Real.exp_neg]
  field_simp
  ring

/-- The two expressions exp(−Ps)·As/(1 − exp(−Ps)) and As/(exp(Ps) − 1) for the fixed point of the full-removal map are equal. -/
theorem fixed_point_expressions_agree (As Ps : ℝ) (hAs : 0 < As) (hPs : 0 < Ps) (hne : 1 - exp (-Ps) ≠ 0)
    (hne1 : exp Ps - 1 ≠ 0) :
    exp (-Ps) * As / (1 - exp (-Ps)) = As / (exp Ps - 1) := by
  simp only [Real.exp_add, Real.exp_sub, Real.exp_neg]
  field_simp

/-- Applied to u = u_w·exp(z), the full-removal map multiplies the relative deviation from the fixed point, u/u_w − 1 = exp(z) − 1, by exp(−Ps). -/
theorem full_removal_map_scales_relative_deviation (As Ps z : ℝ) (hAs : 0 < As) (hPs : 0 < Ps) (hne : As / (exp Ps - 1) ≠ 0)
    (hne1 : exp Ps - 1 ≠ 0) :
    exp (-Ps) * (As / (exp Ps - 1) * exp z + As) / (As / (exp Ps - 1)) - 1 = exp (-Ps) * (exp z - 1) := by
  simp only [Real.exp_add, Real.exp_sub, Real.exp_neg]
  field_simp
  ring

end FixedPointOfTheCycleMap
